import Mathlib

/-!
# Dipole–dipole energy transfer in a dielectric: spectra and local-field factors

A donor (Yb³⁺) transfers excitation to an acceptor (Er³⁺) at distance r in a transparent, nonmagnetic, dispersion-free dielectric of index nn. Both are isotropically oriented point dipoles, with bare transition moments mD, mA, local-field factors fD, fA and unit-area line shapes gD, gA at angular frequency w (vacuum wavelength lam). The premises are the golden rule, the near-field coupling fD·fA·kap·mD·mA/(4π·e0·nn²·r³) with orientation factor kap (mean square 2/3), and, for photons in volume Om, the squared field matrix element hb·w/(2·e0·nn²·Om), mode density Om·nn³·w²/(π²·cc³) and one-photon flux cc/(nn·Om). Here hb is ħ, cc the vacuum speed of light and e0 the vacuum permittivity (SI units). Between two hosts, xs is the ratio of indices and ys that of the local-field factor common to both ions. F/τ denotes the donor emission spectrum (F normalized, τ the radiative lifetime), σ the acceptor cross section. All variables are taken positive.
-/

open Real

namespace DipoleDipoleEnergyTransferInA

/-- The golden-rule product of 2π/hb², the orientation-averaged squared dipole fD²·mD²/3, the squared field matrix element and the line shape equals π·w·fD²·mD²·gD/(3·hb·e0·nn²·Om), the transition rate per photon mode. -/
theorem transition_rate_per_photon_mode (hb e0 w nn fD mD gD Om : ℝ) (hhb : 0 < hb) (he0 : 0 < e0) (hw : 0 < w) (hnn : 0 < nn)
    (hfD : 0 < fD) (hmD : 0 < mD) (hgD : 0 < gD) (hOm : 0 < Om) :
    2 * π / hb ^ 2 * (fD ^ 2 * mD ^ 2 / 3) * hb * w / (2 * e0 * nn ^ 2 * Om) * gD = π * w * fD ^ 2 * mD ^ 2 * gD / (3 * hb * e0 * nn ^ 2 * Om) := by
  field_simp

/-- The donor's rate per mode times the mode density equals nn·fD²·mD²·w³·gD/(3π·e0·hb·cc³), the emission spectrum F/τ, in which the volume Om has cancelled. -/
theorem emission_spectrum_from_mode_density (hb cc e0 w nn fD mD gD Om : ℝ) (hhb : 0 < hb) (hcc : 0 < cc) (he0 : 0 < e0) (hw : 0 < w)
    (hnn : 0 < nn) (hfD : 0 < fD) (hmD : 0 < mD) (hgD : 0 < gD) (hOm : 0 < Om) :
    π * w * fD ^ 2 * mD ^ 2 * gD / (3 * hb * e0 * nn ^ 2 * Om) * Om * nn ^ 3 * w ^ 2 / (π ^ 2 * cc ^ 3) = nn * fD ^ 2 * mD ^ 2 * w ^ 3 * gD / (3 * π * e0 * hb * cc ^ 3) := by
  field_simp

/-- The acceptor's rate per mode divided by the one-photon flux equals π·fA²·mA²·w·gA/(3·e0·hb·cc·nn), the absorption cross section σ. -/
theorem cross_section_from_one_photon_flux (hb cc e0 w nn fA mA gA Om : ℝ) (hhb : 0 < hb) (hcc : 0 < cc) (he0 : 0 < e0) (hw : 0 < w)
    (hnn : 0 < nn) (hfA : 0 < fA) (hmA : 0 < mA) (hgA : 0 < gA) (hOm : 0 < Om) :
    π * w * fA ^ 2 * mA ^ 2 * gA / (3 * hb * e0 * nn ^ 2 * Om) / (cc / (nn * Om)) = π * fA ^ 2 * mA ^ 2 * w * gA / (3 * e0 * hb * cc * nn) := by
  field_simp

/-- The product of the expressions for F/τ and σ, multiplied by 9·e0²·hb²·cc⁴/w⁴, equals fD²·fA²·mD²·mA²·gD·gA. The explicit index nn cancels. -/
theorem index_cancels_in_product_of_spectra (hb cc e0 w nn fD fA mD mA gD gA : ℝ) (hhb : 0 < hb) (hcc : 0 < cc) (he0 : 0 < e0)
    (hw : 0 < w) (hnn : 0 < nn) (hfD : 0 < fD) (hfA : 0 < fA) (hmD : 0 < mD) (hmA : 0 < mA)
    (hgD : 0 < gD) (hgA : 0 < gA) :
    9 * e0 ^ 2 * hb ^ 2 * cc ^ 4 * (nn * fD ^ 2 * mD ^ 2 * w ^ 3 * gD / (3 * π * e0 * hb * cc ^ 3)) * (π * fA ^ 2 * mA ^ 2 * w * gA / (3 * e0 * hb * cc * nn)) / w ^ 4 = fD ^ 2 * fA ^ 2 * mD ^ 2 * mA ^ 2 * gD * gA := by
  field_simp
  ring

/-- At a given frequency and orientation factor, 2π/hb² times the squared dipole–dipole coupling times gD·gA equals 9·kap²·cc⁴/(8π·nn⁴·r⁶) times (F/τ)·σ/w⁴. In this form the local-field factors appear only within the expressions for F/τ and σ. -/
theorem transfer_rate_integrand_in_terms_of_spectra (hb cc e0 w nn fD fA mD mA gD gA r kap : ℝ) (hhb : 0 < hb) (hcc : 0 < cc) (he0 : 0 < e0)
    (hw : 0 < w) (hnn : 0 < nn) (hfD : 0 < fD) (hfA : 0 < fA) (hmD : 0 < mD) (hmA : 0 < mA)
    (hgD : 0 < gD) (hgA : 0 < gA) (hr : 0 < r) (hkap : 0 < kap) :
    2 * π / hb ^ 2 * (fD * fA * kap * mD * mA / (4 * π * e0 * nn ^ 2 * r ^ 3)) ^ 2 * gD * gA = 9 * kap ^ 2 * cc ^ 4 / (8 * π * nn ^ 4 * r ^ 6) * (nn * fD ^ 2 * mD ^ 2 * w ^ 3 * gD / (3 * π * e0 * hb * cc ^ 3)) * (π * fA ^ 2 * mA ^ 2 * w * gA / (3 * e0 * hb * cc * nn)) / w ^ 4 := by
  field_simp
  ring

/-- With kap² replaced by its mean 2/3 and w = 2π·cc/lam, the factor 9·kap²·cc⁴/(8π·nn⁴·w⁴) becomes 3·lam⁴/(64π⁵·nn⁴). -/
theorem transfer_prefactor_in_terms_of_wavelength (cc nn lam : ℝ) (hcc : 0 < cc) (hnn : 0 < nn) (hlam : 0 < lam) :
    9 * (2 / 3) * cc ^ 4 / (8 * π * nn ^ 4 * (2 * π * cc / lam) ^ 4) = 3 * lam ^ 4 / (64 * π ^ 5 * nn ^ 4) := by
  field_simp
  ring

/-- The factors by which a change of host enters the transfer rate at fixed bare dipoles and line shapes, namely xs·ys² from 1/τ, ys²/xs from σ and 1/xs⁴ from the explicit index, multiply to ys⁴/xs⁴. -/
theorem transfer_rate_scaling_between_hosts (xs ys : ℝ) (hxs : 0 < xs) (hys : 0 < ys) :
    xs * ys ^ 2 * (ys ^ 2 / xs) / xs ^ 4 = ys ^ 4 / xs ^ 4 := by
  field_simp

end DipoleDipoleEnergyTransferInA
